import Mathlib

/-!
# Regularised charge transfer for a hydrogen atom near a point charge: steps of the derivation

A hydrogen atom (ground state ψ₀, atomic units) is perturbed by V = −Z/s from a charge Z at distance Rs; r and s are the electron's distances from the hydrogen nucleus and the charge. Regularisation removes W = V·exp(−ηs²). With E the second-order induction energy, charge transfer is E[V] − E[V−W]. For two excited states, g1, g2 are inverse excitation energies; v1, v2 and w1, w2 are matrix elements of V and W, respectively, with ψ₀.

The spheroidal coordinates are x = r+s−Rs and y = Rs−r+s; PP = x(x+2Rs), QQ = y(2Rs−y). The first-order wavefunction for V is Z[f(x)+g(y)−const]ψ₀, with fp = df/dx, gp = dg/dy and separation constant ksep. Brackets denote ground-state averages: ⟨V⟩ = −Zw/Rs, with w = 1−(1+Rs)exp(−2Rs). In the last theorem only, x is s and v1 is (W−⟨W⟩)ψ₀ at a point.
-/

open Real

namespace RegularisedChargeTransferForAHydrogen

/-- For a sum over two excited states, with positive matrix elements and excitation energies, E[V] − E[V−W] = 2X + T, where X = −(g1·w1·v1 + g2·w2·v2) and T = g1·w1² + g2·w2². -/
theorem two_state_charge_transfer_eq_cross_terms_add_short_range_term (v1 v2 w1 w2 g1 g2 : ℝ) (hv1 : 0 < v1) (hv2 : 0 < v2) (hw1 : 0 < w1) (hw2 : 0 < w2)
    (hg1 : 0 < g1) (hg2 : 0 < g2) :
    (-(g1 * v1 ^ 2 + g2 * v2 ^ 2)) + g1 * (v1 - w1) ^ 2 + g2 * (v2 - w2) ^ 2 = 2 * (-(g1 * w1 * v1 + g2 * w2 * v2)) + g1 * w1 ^ 2 + g2 * w2 ^ 2 := by
  ring

/-- For x > 0 and ksep = 1 − w − w/Rs, the function fp = −w/(2Rs) + (1 − w/Rs)/(x+2Rs) satisfies the separated response equation d(PP·fp)/dx − PP·fp = ksep − x + w·PP/(2Rs). -/
theorem fp_solves_separated_x_equation (x Rs PP w fp ksep : ℝ) (hx : 0 < x) (hRs : 0 < Rs) (ePP : PP = x * (x + 2 * Rs))
    (ew : w = 1 - (1 + Rs) * exp ((-2) * Rs))
    (efp : fp = (-w) / (2 * Rs) + (1 - w / Rs) / (x + 2 * Rs))
    (eksep : ksep = 1 - w - w / Rs) :
    deriv (fun x ↦ x * (x + 2 * Rs) * ((-(1 - (1 + Rs) * exp ((-2) * Rs))) / (2 * Rs) + (1 - (1 - (1 + Rs) * exp ((-2) * Rs)) / Rs) / (x + 2 * Rs))) x - PP * fp = ksep - x + w * PP / (2 * Rs) := by
  subst eksep efp ew ePP
  have hder : HasDerivAt (fun x ↦ x * (x + 2 * Rs) * ((-(1 - (1 + Rs) * exp ((-2) * Rs))) / (2 * Rs) + (1 - (1 - (1 + Rs) * exp ((-2) * Rs)) / Rs) / (x + 2 * Rs))) _ x :=
    ((hasDerivAt_id' _).fun_mul ((hasDerivAt_id' _).add_const (2 * Rs))).fun_mul (((hasDerivAt_const _ (1 - (1 - (1 + Rs) * exp ((-2) * Rs)) / Rs)).fun_div ((hasDerivAt_id' _).add_const (2 * Rs)) (by positivity)).const_add ((-(1 - (1 + Rs) * exp ((-2) * Rs))) / (2 * Rs)))
  rw [hder.deriv]
  field_simp
  ring

/-- For y > 0, y ≠ 2Rs and ksep = 1 − w − w/Rs, the stated function gp satisfies the separated response equation d(QQ·gp)/dy + QQ·gp = −ksep − 2Rs + y + w·QQ/(2Rs). -/
theorem gp_solves_separated_y_equation (y Rs QQ w gp ksep : ℝ) (hy : 0 < y) (hRs : 0 < Rs) (hne : 2 * Rs - y ≠ 0)
    (eQQ : QQ = y * (2 * Rs - y)) (ew : w = 1 - (1 + Rs) * exp ((-2) * Rs))
    (egp : gp = w / (2 * Rs) - (1 + 1 / Rs) * ((1 - exp (-y)) / y - (exp (-y) - exp ((-2) * Rs)) / (2 * Rs - y)))
    (eksep : ksep = 1 - w - w / Rs) :
    deriv (fun y ↦ y * (2 * Rs - y) * ((1 - (1 + Rs) * exp ((-2) * Rs)) / (2 * Rs) - (1 + 1 / Rs) * ((1 - exp (-y)) / y - (exp (-y) - exp ((-2) * Rs)) / (2 * Rs - y)))) y + QQ * gp = (-ksep) - 2 * Rs + y + w * QQ / (2 * Rs) := by
  subst eksep egp ew eQQ
  have hder : HasDerivAt (fun y ↦ y * (2 * Rs - y) * ((1 - (1 + Rs) * exp ((-2) * Rs)) / (2 * Rs) - (1 + 1 / Rs) * ((1 - exp (-y)) / y - (exp (-y) - exp ((-2) * Rs)) / (2 * Rs - y)))) _ y :=
    ((hasDerivAt_id' _).fun_mul ((hasDerivAt_id' _).const_sub (2 * Rs))).fun_mul ((((((hasDerivAt_id' _).fun_neg.exp.const_sub 1).fun_div (hasDerivAt_id' _) (by positivity)).fun_sub (((hasDerivAt_id' _).fun_neg.exp.sub_const (exp ((-2) * Rs))).fun_div ((hasDerivAt_id' _).const_sub (2 * Rs)) hne)).const_mul (1 + 1 / Rs)).const_sub ((1 - (1 + Rs) * exp ((-2) * Rs)) / (2 * Rs)))
  rw [hder.deriv]
  field_simp
  ring

/-- For x > 0, the function f(x) = −w·x/(2Rs) + (1 − w/Rs)·ln(x+2Rs) has the derivative fp = −w/(2Rs) + (1 − w/Rs)/(x+2Rs). -/
theorem deriv_response_f_eq_fp (x Rs w fp : ℝ) (hx : 0 < x) (hRs : 0 < Rs) (ew : w = 1 - (1 + Rs) * exp ((-2) * Rs))
    (efp : fp = (-w) / (2 * Rs) + (1 - w / Rs) / (x + 2 * Rs)) :
    deriv (fun x ↦ (-(1 - (1 + Rs) * exp ((-2) * Rs))) * x / (2 * Rs) + (1 - (1 - (1 + Rs) * exp ((-2) * Rs)) / Rs) * log (x + 2 * Rs)) x = fp := by
  subst efp ew
  have hder : HasDerivAt (fun x ↦ (-(1 - (1 + Rs) * exp ((-2) * Rs))) * x / (2 * Rs) + (1 - (1 - (1 + Rs) * exp ((-2) * Rs)) / Rs) * log (x + 2 * Rs)) _ x :=
    (((hasDerivAt_id' _).const_mul (-(1 - (1 + Rs) * exp ((-2) * Rs)))).div_const (2 * Rs)).fun_add ((((hasDerivAt_id' _).add_const (2 * Rs)).log (by positivity)).const_mul (1 - (1 - (1 + Rs) * exp ((-2) * Rs)) / Rs))
  rw [hder.deriv]
  ring

/-- At a point with distance x > 0 from the charge and v1 = (W−⟨W⟩)ψ₀ > 0, the integrand χ²/(2x) + 2χ·v1 used to bound E[W] equals −2x·v1² when the trial wavefunction takes the value χ = −2x·v1. -/
theorem short_range_bound_integrand_value (x v1 : ℝ) (hx : 0 < x) (hv1 : 0 < v1) :
    ((-2) * x * v1) ^ 2 / (2 * x) + 2 * ((-2) * x * v1) * v1 = (-2) * x * v1 ^ 2 := by
  field_simp
  ring

end RegularisedChargeTransferForAHydrogen
